import Mathlib

/-!
# Electron decay and the ion–ion stage in an electronegative afterglow

In an electronegative plasma afterglow, electrons and singly charged ions have uniform, quasineutral densities. Electrons attach with frequency na, positive ions reach the wall with frequency nl, and ions recombine in pairs. Negative ions stay trapped until the electrons vanish; then both ion species reach the wall (ion–ion stage).

In the electron balance, ye and yn are the electron and negative-ion densities and kr is the recombination rate coefficient. In the electron decay, t is the time since switch-off, ye the initial electron density, and yn ≫ ye the negative-ion density, taken constant. In the disappearance-time bound, kr is instead the recombination coefficient times the initial positive-ion density, and aa the initial ratio of negative ions to electrons. In the ion–ion stage, t counts from the electrons' disappearance, yn is the ion density at that instant, and bs is the recombination coefficient times yn/nl.
-/

open Real

namespace ElectronDecayAndTheIonIon

/-- With positive-ion density ye + yn, the rate of change of the positive-ion density minus that of the trapped negative-ion density equals −(na + nl)·ye − nl·yn. The recombination terms cancel. -/
theorem electron_balance_from_ion_balances (na nl kr ye yn : ℝ) (hna : 0 < na) (hnl : 0 < nl) (hkr : 0 < kr) (hye : 0 < ye)
    (hyn : 0 < yn) :
    (-nl) * (ye + yn) - kr * (ye + yn) * yn - (na * ye - kr * (ye + yn) * yn) = (-(na + nl)) * ye - nl * yn := by
  ring

/-- The electron density nₑ(t) = (ye + nl·yn/na)·exp(−na·t) − nl·yn/na satisfies dnₑ/dt = −na·nₑ − nl·yn, the electron balance at constant negative-ion density yn. -/
theorem electron_decay_solves_reduced_balance (t na nl ye yn : ℝ) (ht : 0 < t) (hna : 0 < na) (hnl : 0 < nl) (hye : 0 < ye)
    (hyn : 0 < yn) :
    deriv (fun t ↦ (ye + nl * yn / na) * exp ((-na) * t) - nl * yn / na) t = (-na) * ((ye + nl * yn / na) * exp ((-na) * t) - nl * yn / na) - nl * yn := by
  have hder : HasDerivAt (fun t ↦ (ye + nl * yn / na) * exp ((-na) * t) - nl * yn / na) _ t :=
    (((hasDerivAt_id' _).const_mul (-na)).exp.const_mul (ye + nl * yn / na)).sub_const (nl * yn / na)
  rw [hder.deriv]
  field_simp
  ring

/-- The expression 1 + (na − nl − kr)/((1 + aa)·nl), which is the argument of the logarithm in the upper bound on the electron disappearance time when the ion densities vary, equals (na + aa·nl − kr)/((1 + aa)·nl). Here kr is a recombination frequency. -/
theorem disappearance_time_bound_log_argument_eq (na nl kr aa : ℝ) (hna : 0 < na) (hnl : 0 < nl) (hkr : 0 < kr) (haa : 0 < aa) :
    1 + (na - nl - kr) / ((1 + aa) * nl) = (na + aa * nl - kr) / ((1 + aa) * nl) := by
  field_simp
  ring

/-- Where its denominator is nonzero, the ion density n(t) = yn·exp(−nl·t)/(1 + bs·(1 − exp(−nl·t))) satisfies dn/dt = −nl·n − (bs·nl/yn)·n². This is the balance of wall loss and recombination in the ion–ion stage, with recombination coefficient bs·nl/yn. -/
theorem ion_ion_density_solves_ion_balance (t nl yn bs : ℝ) (ht : 0 < t) (hnl : 0 < nl) (hyn : 0 < yn) (hbs : 0 < bs)
    (hne : 1 + bs * (1 - exp ((-nl) * t)) ≠ 0) :
    deriv (fun t ↦ yn * exp ((-nl) * t) / (1 + bs * (1 - exp ((-nl) * t)))) t = (-nl) * yn * exp ((-nl) * t) / (1 + bs * (1 - exp ((-nl) * t))) - bs * nl / yn * (yn * exp ((-nl) * t) / (1 + bs * (1 - exp ((-nl) * t)))) ^ 2 := by
  have hder : HasDerivAt (fun t ↦ yn * exp ((-nl) * t) / (1 + bs * (1 - exp ((-nl) * t)))) _ t :=
    (((hasDerivAt_id' _).const_mul (-nl)).exp.const_mul yn).fun_div (((((hasDerivAt_id' _).const_mul (-nl)).exp.const_sub 1).const_mul bs).const_add 1) hne
  rw [hder.deriv]
  field_simp

/-- Where the argument of the logarithm is nonzero, the time derivative of (yn/bs)·ln(1 + bs·(1 − exp(−nl·t))), the expression for the negative ions delivered to the wall per unit plasma volume, equals the wall-loss rate nl·n(t). Here n(t) = yn·exp(−nl·t)/(1 + bs·(1 − exp(−nl·t))) is the ion density in the ion–ion stage. -/
theorem deriv_delivered_ions_eq_wall_loss_rate (t nl yn bs : ℝ) (ht : 0 < t) (hnl : 0 < nl) (hyn : 0 < yn) (hbs : 0 < bs)
    (hne : 1 + bs * (1 - exp ((-nl) * t)) ≠ 0) :
    deriv (fun t ↦ yn / bs * log (1 + bs * (1 - exp ((-nl) * t)))) t = nl * yn * exp ((-nl) * t) / (1 + bs * (1 - exp ((-nl) * t))) := by
  have hder : HasDerivAt (fun t ↦ yn / bs * log (1 + bs * (1 - exp ((-nl) * t)))) _ t :=
    ((((((hasDerivAt_id' _).const_mul (-nl)).exp.const_sub 1).const_mul bs).const_add 1).log hne).const_mul (yn / bs)
  rw [hder.deriv]
  field_simp

end ElectronDecayAndTheIonIon
